import Mathlib

/-!
# Amplification factors of ADI schemes for three-dimensional diffusion

Linear diffusion with constant diffusivity D is computed on a cubic grid of spacing h with zero flux through the faces. The time step is Δt, and r = D Δt/h². The three-stage scheme cuts the step into stages of length Δt/3, each implicit in one direction and explicit in the other two. The Douglas scheme solves for the increment over a full step. Grid modes are products of cosines, with phase angle θ per grid interval in each direction.

In sawtooth_stage_factor, p = 4r/3. In explicit_factor_square_difference, p and q are (4r/3) sin²(θ/2) for the two explicit directions of a stage. In douglas_factor_eq_peaceman_rachford, p and q are 2r sin²(θ/2) for the x and y directions.
-/

open Real

namespace AmplificationFactorsOfAdiSchemesFor

/-- The factor (1 − 2p)/(1 + p), by which one stage of the three-stage scheme multiplies the sawtooth mode (θ = π in all directions), equals −2 + 3/(1 + p). -/
theorem sawtooth_stage_factor (p : ℝ) (hp : 0 < p) :
    (1 - 2 * p) / (1 + p) = (-2) + 3 / (1 + p) := by
  field_simp
  ring

/-- The product of the implicit factors 1 + p and 1 + q of two directions, minus the square of the explicit factor 1 − p − q of the same directions, equals p(3 − p − q/2) + q(3 − q − p/2). -/
theorem explicit_factor_square_difference (p q : ℝ) (hp : 0 < p) (hq : 0 < q) :
    (1 + p) * (1 + q) - (1 - p - q) ^ 2 = p * (3 - p - q / 2) + q * (3 - q - p / 2) := by
  ring

/-- For a mode that is uniform along z, the full-step amplification factor of the Douglas scheme equals that of the two-dimensional Peaceman–Rachford scheme. -/
theorem douglas_factor_eq_peaceman_rachford (p q : ℝ) (hp : 0 < p) (hq : 0 < q) :
    1 - 2 * (p + q) / ((1 + p) * (1 + q)) = (1 - p) * (1 - q) / ((1 + p) * (1 + q)) := by
  field_simp
  ring

end AmplificationFactorsOfAdiSchemesFor
